import Mathlib

/-!
# Growth rates of a ripple on a misfit-strained film

An isotropic elastic film lies coherently on a substrate with the same Young's modulus Ys and Poisson ratio nus. It has misfit strain es (taken positive), surface energy gs per unit area, atomic volume Om and, when flat, biaxial stress s0flat (tension positive). Its surface carries a small ripple of wavenumber k. With Ms = Ys·(1+nus)/(1−nus), the critical wavenumber is kc = 2·Ms·es²/gs.

The growth rates of the ripple amplitude are taken as given: Bs·k³·(kc−k) for surface diffusion and As·k·(kc−k) for exchange with the vapour. They add when both act. Here Bs = Dn·Om²·gs/kT and As = Js·Om²·gs/kT, where Dn is the surface diffusivity times the areal density of mobile atoms, Js is the evaporation flux of the flat strained film, and kT is Boltzmann's constant times the temperature. The reduced wavenumber is q = k/kc, and r = Bs·kc²/As compares diffusion with vapour exchange.
-/

open Real

namespace GrowthRatesOfARippleOn

/-- Under the biaxial stress s0flat = −Ys·es/(1−nus), the in-plane elastic strain given by Hooke's law equals −es. -/
theorem flat_film_stress_gives_strain_neg_misfit (Ys es nus s0flat : ℝ) (hYs : 0 < Ys) (hes : 0 < es) (hnus : 0 < nus) (hne : 1 - nus ≠ 0)
    (es0flat : s0flat = (-Ys) * es / (1 - nus)) :
    ((1 + nus) * s0flat - 2 * nus * s0flat) / Ys = -es := by
  subst es0flat
  field_simp
  ring

/-- For the flat-film stress s0flat = −Ys·es/(1−nus), the critical wavenumber written with the stress, 2(1−nus²)·s0flat²/(Ys·gs), equals 2·Ms·es²/gs with Ms = Ys·(1+nus)/(1−nus). -/
theorem critical_wavenumber_stress_form_eq_misfit_form (Ys gs es nus s0flat : ℝ) (hYs : 0 < Ys) (hgs : 0 < gs) (hes : 0 < es) (hnus : 0 < nus)
    (hne : 1 - nus ≠ 0) (es0flat : s0flat = (-Ys) * es / (1 - nus)) :
    2 * (1 - nus ^ 2) * s0flat ^ 2 / (Ys * gs) = 2 * (Ys * (1 + nus) / (1 - nus)) * es ^ 2 / gs := by
  subst es0flat
  field_simp
  ring

/-- The derivative of the surface-diffusion growth rate Bs·k³·(kc−k) with respect to k is Bs·k²·(3kc−4k). -/
theorem deriv_diffusion_growth_rate (k kc Bs : ℝ) (hk : 0 < k) (hkc : 0 < kc) (hBs : 0 < Bs) :
    deriv (fun k ↦ Bs * k ^ 3 * (kc - k)) k = Bs * k ^ 2 * (3 * kc - 4 * k) := by
  have hder : HasDerivAt (fun k ↦ Bs * k ^ 3 * (kc - k)) _ k :=
    (((hasDerivAt_id' _).fun_pow 3).const_mul Bs).fun_mul ((hasDerivAt_id' _).const_sub kc)
  rw [hder.deriv]
  ring

/-- At k = 3kc/4 the surface-diffusion growth rate equals (27/256)·Bs·kc⁴. -/
theorem diffusion_growth_rate_at_three_quarters_kc (kc Bs : ℝ) (hkc : 0 < kc) (hBs : 0 < Bs) :
    Bs * (3 * kc / 4) ^ 3 * (kc - 3 * kc / 4) = 27 * Bs * kc ^ 4 / 256 := by
  ring

/-- With Bs and kc written in terms of the material parameters, the surface-diffusion rate (27/256)·Bs·kc⁴ equals 27·Dn·Om²·Ms⁴·es⁸/(16·kT·gs³). -/
theorem diffusion_rate_eighth_power_of_misfit (gs es Om kT Dn Ms : ℝ) (hgs : 0 < gs) (hes : 0 < es) (hOm : 0 < Om) (hkT : 0 < kT)
    (hDn : 0 < Dn) (hMs : 0 < Ms) :
    27 * (Dn * Om ^ 2 * gs / kT) * (2 * Ms * es ^ 2 / gs) ^ 4 / 256 = 27 * Dn * Om ^ 2 * Ms ^ 4 * es ^ 8 / (16 * kT * gs ^ 3) := by
  field_simp
  ring

/-- The derivative of the vapour-exchange growth rate As·k·(kc−k) with respect to k is As·(kc−2k). -/
theorem deriv_vapour_growth_rate (k kc As : ℝ) (hk : 0 < k) (hkc : 0 < kc) (hAs : 0 < As) :
    deriv (fun k ↦ As * k * (kc - k)) k = As * (kc - 2 * k) := by
  have hder : HasDerivAt (fun k ↦ As * k * (kc - k)) _ k :=
    ((hasDerivAt_id' _).const_mul As).fun_mul ((hasDerivAt_id' _).const_sub kc)
  rw [hder.deriv]
  ring

/-- At k = kc/2 the vapour-exchange growth rate equals As·kc²/4. -/
theorem vapour_growth_rate_at_half_kc (kc As : ℝ) (hkc : 0 < kc) (hAs : 0 < As) :
    As * (kc / 2) * (kc - kc / 2) = As * kc ^ 2 / 4 := by
  ring

/-- With As and kc written in terms of the material parameters, the vapour-exchange rate As·kc²/4 equals Js·Om²·Ms²·es⁴/(kT·gs). -/
theorem vapour_rate_fourth_power_of_misfit (gs es Om kT Js Ms : ℝ) (hgs : 0 < gs) (hes : 0 < es) (hOm : 0 < Om) (hkT : 0 < kT)
    (hJs : 0 < Js) (hMs : 0 < Ms) :
    Js * Om ^ 2 * gs / kT * (2 * Ms * es ^ 2 / gs) ^ 2 / 4 = Js * Om ^ 2 * Ms ^ 2 * es ^ 4 / (kT * gs) := by
  field_simp
  ring

/-- At k = q·kc the sum of the surface-diffusion and vapour-exchange growth rates equals As·kc²·(1+r·q²)·q·(1−q), with r = Bs·kc²/As. -/
theorem combined_growth_rate_in_reduced_wavenumber (kc Bs As q : ℝ) (hkc : 0 < kc) (hBs : 0 < Bs) (hAs : 0 < As) (hq : 0 < q) :
    Bs * (q * kc) ^ 3 * (kc - q * kc) + As * (q * kc) * (kc - q * kc) = As * kc ^ 2 * (1 + Bs * kc ^ 2 / As * q ^ 2) * q * (1 - q) := by
  field_simp
  ring

/-- The combined growth rate in units of As·kc², namely (1+r·q²)·q·(1−q), has the derivative 1−2q+r·q²·(3−4q) with respect to q. -/
theorem deriv_reduced_combined_growth_rate (q r : ℝ) (hq : 0 < q) (hr : 0 < r) :
    deriv (fun q ↦ (1 + r * q ^ 2) * q * (1 - q)) q = 1 - 2 * q + r * q ^ 2 * (3 - 4 * q) := by
  have hder : HasDerivAt (fun q ↦ (1 + r * q ^ 2) * q * (1 - q)) _ q :=
    (((((hasDerivAt_id' _).fun_pow 2).const_mul r).const_add 1).fun_mul (hasDerivAt_id' _)).fun_mul ((hasDerivAt_id' _).const_sub 1)
  rw [hder.deriv]
  ring

end GrowthRatesOfARippleOn
